import Mathlib

/-!
# A charged spherical cavity near a planar dielectric interface

A plane separates two uniform dielectrics with relative permittivities ea (above) and eb (below). A point charge q sits at the centre of an empty spherical cavity of radius Rs, at height zs > Rs. The potential and the normal displacement are continuous across each boundary. The image coefficient is ks = (ea − eb)/(ea + eb), taken positive in the theorems. Energies are in units of q²/(4πε₀). The cavity wall carries an apparent surface charge, expanded in multipoles of order ll. The response factor f = ll(ea − 1)/(ll + (ll + 1)ea) is the ratio, at that order, of the wall charge's direct potential to the image potential inside the cavity. For the interface without the cavity, zp is the height of a source charge and eta is the distance along the plane from its foot.
-/

open Real

namespace AChargedSphericalCavityNearA

/-- On the plane, the upper-medium expression for the Green's function, a direct term plus an image term, equals the lower-medium expression 2/((ea + eb)d), where d = √(eta² + zp²) is the distance from the source. -/
theorem green_function_continuous_across_plane (eta zp ea eb : ℝ) (heta : 0 < eta) (hzp : 0 < zp) (hea : 0 < ea) (heb : 0 < eb)
    (hne : ea * √(eta ^ 2 + (0 - zp) ^ 2) ≠ 0)
    (hne1 : ea * (ea + eb) * √(eta ^ 2 + (0 + zp) ^ 2) ≠ 0)
    (hne2 : (ea + eb) * √(eta ^ 2 + (0 - zp) ^ 2) ≠ 0) :
    1 / (ea * √(eta ^ 2 + (0 - zp) ^ 2)) + (ea - eb) / (ea * (ea + eb) * √(eta ^ 2 + (0 + zp) ^ 2)) = 2 / ((ea + eb) * √(eta ^ 2 + (0 - zp) ^ 2)) := by
  field_simp
  ring

/-- With a uniform wall charge Q = −(1 − 1/ea) in units of q, the energy expression [Q/Rs + ks(1 + Q)/(2·zs)]/2 equals the Born term −(1 − 1/ea)/(2·Rs) plus the image term ks/(4·ea·zs). -/
theorem uniform_wall_charge_energy_eq_born_plus_image (ea Rs zs ks : ℝ) (hea : 0 < ea) (hRs : 0 < Rs) (hzs : 0 < zs) (hks : 0 < ks) :
    ((-(1 - 1 / ea)) / Rs + ks * (1 - (1 - 1 / ea)) / (2 * zs)) / 2 = (-(1 - 1 / ea)) / (2 * Rs) + ks / (4 * ea * zs) := by
  ring

/-- The response factor f satisfies ll(f + 1) = ea(ll − (ll + 1)f), which is the flux condition on the cavity wall at multipole order ll > 0 for an image potential of unit amplitude. -/
theorem response_factor_satisfies_flux_condition (ea ll : ℝ) (hea : 0 < ea) (hll : 0 < ll) :
    ll * (ll * (ea - 1) / (ll + (ll + 1) * ea) + 1) = ea * (ll - (ll + 1) * ll * (ea - 1) / (ll + (ll + 1) * ea)) := by
  field_simp
  ring

/-- For ll > 0, the response factor f equals (ea − 1)/(ea + 1 + ea/ll). -/
theorem response_factor_alternative_form (ea ll : ℝ) (hea : 0 < ea) (hll : 0 < ll) :
    ll * (ea - 1) / (ll + (ll + 1) * ea) = (ea - 1) / (ea + 1 + ea / ll) := by
  field_simp
  ring

/-- For the cavity polarizability α = −ea·Rs³(ea − 1)/(2·ea + 1), in units of 4πε₀, and the leading image field of magnitude E = ks/(4·ea·zs²), in units of q/(4πε₀), the energy −αE²/2 equals the dipole term ks²(ea − 1)Rs³/(32·ea(2·ea + 1)zs⁴). -/
theorem polarization_energy_in_image_field_eq_dipole_term (ea Rs zs ks : ℝ) (hea : 0 < ea) (hRs : 0 < Rs) (hzs : 0 < zs) (hks : 0 < ks) :
    1 / 2 * ea * Rs ^ 3 * (ea - 1) / (2 * ea + 1) * (ks / (4 * ea * zs ^ 2)) ^ 2 = ks ^ 2 * (ea - 1) * Rs ^ 3 / (32 * ea * (2 * ea + 1) * zs ^ 4) := by
  field_simp
  ring

end AChargedSphericalCavityNearA
